import Mathlib

/-!
# Nitride consumed when a silicon nitride mask oxidizes

A Si₃N₄ mask oxidizes to SiO₂, each formula unit of nitride giving three of oxide. The premises are a uniform stoichiometric film, complete conversion, a fixed lateral area, and an oxide that keeps all the silicon. Vn and Vo are the volumes per formula unit of Si₃N₄ and SiO₂, xo is the oxide thickness, and d is the initial thickness of the mask. Equating the silicon in the consumed nitride with that in the oxide gives the consumed nitride thickness xo·Vn/(3·Vo). The mask is used up when the oxide thickness reaches the limit 3·d·Vo/Vn. The theorems take these two expressions as given. If the film densifies before it oxidizes, at fixed area and without losing silicon, d and Vn are both multiplied by the same factor s. All quantities are positive.
-/

open Real

namespace NitrideConsumedWhenASiliconNitride

/-- At fixed xo and Vo, the derivative of the consumed nitride thickness xo·Vn/(3·Vo) with respect to the nitride volume per formula unit Vn is xo/(3·Vo). -/
theorem deriv_nitride_loss_wrt_nitride_formula_volume (Vn Vo xo : ℝ) (hVn : 0 < Vn) (hVo : 0 < Vo) (hxo : 0 < xo) :
    deriv (fun Vn ↦ xo * Vn / (3 * Vo)) Vn = xo / (3 * Vo) := by
  have hder : HasDerivAt (fun Vn ↦ xo * Vn / (3 * Vo)) _ Vn :=
    ((hasDerivAt_id' _).const_mul xo).div_const (3 * Vo)
  rw [hder.deriv]
  ring

/-- Multiplying the initial mask thickness d and the nitride volume per formula unit Vn by the same positive factor s leaves the limiting oxide thickness 3·d·Vo/Vn unchanged. -/
theorem oxide_limit_invariant_under_densification (Vn Vo s d : ℝ) (hVn : 0 < Vn) (hVo : 0 < Vo) (hs : 0 < s) (hd : 0 < d) :
    3 * (s * d) * Vo / (s * Vn) = 3 * d * Vo / Vn := by
  field_simp

end NitrideConsumedWhenASiliconNitride
